import Mathlib

/-!
# Hydrogen coverage and growth rate in silicon-germanium CVD

A silicon-germanium film grows steadily from silane and germane at fixed total flux. Each molecule needs two empty surface sites to chemisorb and leaves one film atom and four hydrogen atoms, which then desorb at a rate proportional to the hydrogen coverage θ. x is the germanium atomic fraction of the film. The sticking probability on an empty surface varies as exp(−cx), and the rate constant of hydrogen loss as exp(bx). The ratio of hydrogen supply on an empty surface to hydrogen loss from a full one is a = A exp(−(b + c)x), so A is its value at x = 0. The hydrogen balance reads a(1 − θ)² = θ, and u stands for √(1 + 4a). The growth rate G has the logarithmic slope d ln G/dx = b − (b + c)/u.
-/

open Real

namespace HydrogenCoverageAndGrowthRateIn

/-- The coverage θ = (u − 1)/(u + 1) satisfies the hydrogen balance a(1 − θ)² = θ, with the supply ratio written as a = (u² − 1)/4. -/
theorem coverage_satisfies_hydrogen_balance (u : ℝ) (hu : 0 < u) :
    (u ^ 2 - 1) / 4 * (1 - (u - 1) / (u + 1)) ^ 2 = (u - 1) / (u + 1) := by
  field_simp
  ring

/-- The derivative with respect to x of the logarithmic slope b − (b + c)/u is −2(b + c)²a/u³, where a = A exp(−(b + c)x) and u = √(1 + 4a). -/
theorem deriv_of_log_growth_rate_slope (x b c A : ℝ) (hx : 0 < x) (hb : 0 < b) (hc : 0 < c) (hA : 0 < A) :
    deriv (fun x ↦ b - (b + c) / √(1 + 4 * A * exp ((-(b + c)) * x))) x = (-(b + c) ^ 2) * 2 * A * exp ((-(b + c)) * x) / (√(1 + 4 * A * exp ((-(b + c)) * x))) ^ 3 := by
  have hder : HasDerivAt (fun x ↦ b - (b + c) / √(1 + 4 * A * exp ((-(b + c)) * x))) _ x :=
    ((hasDerivAt_const _ (b + c)).fun_div (((((hasDerivAt_id' _).const_mul (-(b + c))).exp.const_mul (4 * A)).const_add 1).sqrt (by positivity)) (by positivity)).const_sub b
  rw [hder.deriv]
  ring

end HydrogenCoverageAndGrowthRateIn
